import Mathlib

/-!
# Threshold shift and electron number in a floating-gate cell

A floating gate holds n excess electrons (n treated as continuous), with charge −q·n, q being the elementary charge. Its potential is vf. The interpoly capacitance Cp couples it to the control gate at voltage vg, and C1 to the channel at zero potential. In the many-electrode version, C1 and C2 couple it to electrodes at fixed potentials v1 and v2. Contact-potential differences are neglected. The threshold is the control-gate voltage at which the floating gate reaches the fixed potential v.

For scaling, Cp is a uniform-field capacitor with permittivity ep = ε₀εᵣ, dielectric thickness d and facing area g·ell², where ell is the gate's lateral size (the side of a square plate for g = 1) and g a constant shape factor. Ns = Cp·w/q is the number of electrons, not rounded to an integer, separating two threshold levels spaced by the voltage w.
-/

open Real

namespace ThresholdShiftAndElectronNumberIn

/-- In the two-capacitor model, the floating-gate potential vf = (Cp·vg − q·n)/(Cp + C1) satisfies the charge balance Cp·(vf − vg) + C1·vf = −q·n. -/
theorem floating_gate_potential_satisfies_charge_balance (Cp C1 vg q n vf : ℝ) (hCp : 0 < Cp) (hC1 : 0 < C1) (hvg : 0 < vg) (hq : 0 < q)
    (hn : 0 < n) (evf : vf = (Cp * vg - q * n) / (Cp + C1)) :
    Cp * (vf - vg) + C1 * vf = (-q) * n := by
  subst evf
  field_simp
  ring

/-- At the control-gate voltage (1 + C1/Cp)·v + q·n/Cp, the floating-gate potential of the two-capacitor model equals v. -/
theorem threshold_voltage_gives_target_potential (Cp C1 v q n : ℝ) (hCp : 0 < Cp) (hC1 : 0 < C1) (hv : 0 < v) (hq : 0 < q) (hn : 0 < n) :
    (Cp * ((1 + C1 / Cp) * v + q * n / Cp) - q * n) / (Cp + C1) = v := by
  field_simp
  ring

/-- For the charge-balance expression Cp·(v − vg) + C1·(v − v1) + C2·(v − v2) + q·n, minus the ratio of its derivative with respect to n to its derivative with respect to vg equals q/Cp. This ratio, the threshold shift per electron, does not depend on C1, C2, v1 or v2. -/
theorem threshold_shift_per_electron_with_two_further_electrodes (Cp C1 C2 v vg v1 v2 q n : ℝ) (hCp : 0 < Cp) (hC1 : 0 < C1) (hC2 : 0 < C2) (hv : 0 < v)
    (hvg : 0 < vg) (hv1 : 0 < v1) (hv2 : 0 < v2) (hq : 0 < q) (hn : 0 < n)
    (hne : deriv (fun vg ↦ Cp * (v - vg) + C1 * (v - v1) + C2 * (v - v2) + q * n) vg ≠ 0) :
    (-deriv (fun n ↦ Cp * (v - vg) + C1 * (v - v1) + C2 * (v - v2) + q * n) n) / deriv (fun vg ↦ Cp * (v - vg) + C1 * (v - v1) + C2 * (v - v2) + q * n) vg = q / Cp := by
  have hder1 : HasDerivAt (fun n ↦ Cp * (v - vg) + C1 * (v - v1) + C2 * (v - v2) + q * n) _ n :=
    ((hasDerivAt_id' _).const_mul q).const_add (Cp * (v - vg) + C1 * (v - v1) + C2 * (v - v2))
  have hder2 : HasDerivAt (fun vg ↦ Cp * (v - vg) + C1 * (v - v1) + C2 * (v - v2) + q * n) _ vg :=
    (((((hasDerivAt_id' _).const_sub v).const_mul Cp).add_const (C1 * (v - v1))).add_const (C2 * (v - v2))).add_const (q * n)
  rw [hder1.deriv, hder2.deriv]
  ring

/-- For Ns = ep·g·ell²·w/(q·d), the logarithmic derivative (ell/Ns)·dNs/d(ell) of the electron number with respect to the lateral size equals 2, at fixed permittivity, shape factor, dielectric thickness and threshold spacing. -/
theorem electron_number_size_exponent_eq_two (q d ep ell g w Ns : ℝ) (hq : 0 < q) (hd : 0 < d) (hep : 0 < ep) (hell : 0 < ell)
    (hg : 0 < g) (hw : 0 < w) (eNs : Ns = ep * g * ell ^ 2 * w / (q * d)) :
    ell * deriv (fun ell ↦ ep * g * ell ^ 2 * w / (q * d)) ell / Ns = 2 := by
  subst eNs
  have hder : HasDerivAt (fun ell ↦ ep * g * ell ^ 2 * w / (q * d)) _ ell :=
    ((((hasDerivAt_id' _).fun_pow 2).const_mul (ep * g)).mul_const w).div_const (q * d)
  rw [hder.deriv]
  field_simp
  ring

end ThresholdShiftAndElectronNumberIn
